import Mathlib

/-!
# Algebraic steps in sum-rule bounds on the triple-dipole coefficient C₉ with a moving nucleus

Three like neutral, dipole-coupled atoms in S ground states have the triple-dipole coefficient C₉ = (3/π)∫₀^∞ α(iω)³ dω, where α(iω) = Σfₙ/(ωₙ²+ω²), with oscillator strengths fₙ and excitation energies ωₙ (atomic units). Comparing the summands with tangents or quadratics bounds C₉. For N electrons and nuclear mass M, Σfₙ = N(1+N/M), so the sum-rule upper bound carries the factor √(1+N/M).

Below, s = ω², x = 1/ωₙ² and y = ωₙ². In the tangent identities, a is the point of tangency. In the quadratic identity, a and b are interpolation points in x. In the derivative, et = 1/M and a = N. In the kinetic-energy identity, Ms is the nuclear mass, pa and pb are conjugate to two electrons' positions relative to the nucleus, and pt is the total momentum, all along one axis. All variables except et are assumed positive.
-/

open Real

namespace AlgebraicStepsInSumRuleBounds

/-- The polarizability term 1/(1 + s·x), minus its tangent in x at a, equals s²(x − a)²/[(1 + s·x)(1 + s·a)²]. -/
theorem polarizability_term_minus_tangent_in_inverse_squared_energy (x s a : ℝ) (hx : 0 < x) (hs : 0 < s) (ha : 0 < a) :
    1 / (1 + s * x) - (1 / (1 + s * a) - s * (x - a) / (1 + s * a) ^ 2) = s ^ 2 * (x - a) ^ 2 / ((1 + s * x) * (1 + s * a) ^ 2) := by
  field_simp
  ring

/-- The polarizability term written as y/(y + s), minus its tangent in y at a, equals −s(y − a)²/[(y + s)(a + s)²]. -/
theorem polarizability_term_minus_tangent_in_squared_energy (y s a : ℝ) (hy : 0 < y) (hs : 0 < s) (ha : 0 < a) :
    y / (y + s) - (a / (a + s) + s * (y - a) / (a + s) ^ 2) = (-s) * (y - a) ^ 2 / ((y + s) * (a + s) ^ 2) := by
  field_simp
  ring

/-- For two electrons with laboratory momenta pa + pt/(Ms + 2) and pb + pt/(Ms + 2), and a nucleus with momentum Ms·pt/(Ms + 2) − pa − pb, the kinetic energy along one axis is the centre-of-mass term pt²/[2(Ms + 2)] plus the internal terms (pa² + pb²)/2 and (pa + pb)²/(2Ms). -/
theorem two_electron_kinetic_energy_separates_centre_of_mass (pa pb pt Ms : ℝ) (hpa : 0 < pa) (hpb : 0 < pb) (hpt : 0 < pt) (hMs : 0 < Ms) :
    (pa + pt / (Ms + 2)) ^ 2 / 2 + (pb + pt / (Ms + 2)) ^ 2 / 2 + (Ms * pt / (Ms + 2) - pa - pb) ^ 2 / (2 * Ms) = pt ^ 2 / (2 * (Ms + 2)) + (pa ^ 2 + pb ^ 2) / 2 + (pa + pb) ^ 2 / (2 * Ms) := by
  field_simp
  ring

/-- The factor √(1 + et·a) in the upper bound on C₉ has derivative a/2, half the number of electrons, with respect to the inverse nuclear mass et at et = 0. -/
theorem upper_bound_mass_factor_slope_at_clamped_nucleus (a : ℝ) (ha : 0 < a) :
    deriv (fun et ↦ √(1 + et * a)) 0 = a / 2 := by
  have hder : HasDerivAt (fun et ↦ √(1 + et * a)) _ 0 :=
    (((hasDerivAt_id' _).mul_const a).const_add 1).sqrt (by positivity)
  rw [hder.deriv]
  norm_num

/-- The polarizability term per unit oscillator strength, x/(1 + s·x), minus the quadratic in x that matches it in value at a and in value and slope at b, equals s²(x − a)(x − b)²/[(1 + s·x)(1 + s·a)(1 + s·b)²]. -/
theorem polarizability_term_minus_interpolating_quadratic (x s a b : ℝ) (hx : 0 < x) (hs : 0 < s) (ha : 0 < a) (hb : 0 < b) :
    x / (1 + s * x) - (b / (1 + s * b) + (x - b) / (1 + s * b) ^ 2 - s * (x - b) ^ 2 / ((1 + s * b) ^ 2 * (1 + s * a))) = s ^ 2 * (x - a) * (x - b) ^ 2 / ((1 + s * x) * (1 + s * a) * (1 + s * b) ^ 2) := by
  field_simp
  ring

end AlgebraicStepsInSumRuleBounds
